import Mathlib

/-!
# Oxygen coverage of silicon during cryogenic via etching

Fluorine atoms etch a via into silicon, and adsorbed oxygen blocks them. Each surface site holds at most one O atom, and arriving O atoms stick only on empty sites. Fluorine atoms remove adsorbed oxygen, and on the via floor ions do so too; the removal rate is proportional to the coverage, the fraction of occupied sites. All fluxes are constant.

gain is the adsorption rate of O atoms per area on an empty surface, that is, their arriving flux times their sticking probability on an empty site. loss is the removal rate of O atoms per area at full coverage, and ns is the number of sites per area. th0 is the coverage at time zero and th the coverage at time t. thr is the threshold coverage: etching proceeds below it and stops at or above it.
-/

open Real

namespace OxygenCoverageOfSiliconDuringCryogenic

/-- A coverage whose deviation from gain / (gain + loss) starts as th0 − gain / (gain + loss) and decays exponentially at the rate (gain + loss) / ns obeys the site balance. At time t, ns times its time derivative equals the adsorption rate gain · (1 − th) minus the removal rate loss · th. -/
theorem coverage_satisfies_rate_equation (gain loss ns t th0 th : ℝ) (hgain : 0 < gain) (hloss : 0 < loss) (hns : 0 < ns)
    (ht : 0 < t) (hth0 : 0 < th0)
    (eth : th = gain / (gain + loss) + (th0 - gain / (gain + loss)) * exp ((-(gain + loss)) * t / ns)) :
    ns * deriv (fun t ↦ gain / (gain + loss) + (th0 - gain / (gain + loss)) * exp ((-(gain + loss)) * t / ns)) t = gain * (1 - th) - loss * th := by
  subst eth
  have hder : HasDerivAt (fun t ↦ gain / (gain + loss) + (th0 - gain / (gain + loss)) * exp ((-(gain + loss)) * t / ns)) _ t :=
    ((((hasDerivAt_id' _).const_mul (-(gain + loss))).div_const ns).exp.const_mul (th0 - gain / (gain + loss))).const_add (gain / (gain + loss))
  rw [hder.deriv]
  field_simp
  ring

/-- At time zero, the exponential expression for the coverage equals the initial coverage th0. -/
theorem coverage_at_time_zero (gain loss ns th0 : ℝ) (hgain : 0 < gain) (hloss : 0 < loss) (hns : 0 < ns)
    (hth0 : 0 < th0) :
    gain / (gain + loss) + (th0 - gain / (gain + loss)) * exp ((-(gain + loss)) * 0 / ns) = th0 := by
  norm_num

/-- The steady coverage gain / (gain + loss) minus the threshold thr equals (1 − thr) · gain − thr · loss, divided by gain + loss. -/
theorem steady_coverage_minus_threshold (gain loss thr : ℝ) (hgain : 0 < gain) (hloss : 0 < loss) (hthr : 0 < thr) :
    gain / (gain + loss) - thr = ((1 - thr) * gain - thr * loss) / (gain + loss) := by
  field_simp
  ring

end OxygenCoverageOfSiliconDuringCryogenic
